import Mathlib

/-!
# Apparent transfer coefficient with the Frumkin correction and with diffusion

A trace cation of charge number zs, such as Zn²⁺, is reduced at a planar electrode in 1:1 salt without specific adsorption. The rate is first order in its concentration at the outer Helmholtz plane. In units of RT/F, u is that plane's potential and v the electrode potential measured from zero charge. Poisson–Boltzmann theory gives v = u + 2l·sinh(u/2), with l the diffuse-layer capacitance at zero charge divided by the constant compact-layer capacitance.

In the first theorem, a is the true transfer coefficient and the reactant concentration outside the diffuse layer is fixed. The cathodic current density i obeys ln|i| = −zs·u − 2a·l·sinh(u/2) + constant.

In the second, diffusion is steady, reoxidation is absent, and a is the apparent transfer coefficient, taken as constant. The Damköhler number is Da = k·exp(−a·v), with k its value at v = 0; Da/(1 + Da) is |i| over its diffusion limit.
-/

open Real

namespace ApparentTransferCoefficientWithTheFrumkin

/-- The derivative of ln|i| with respect to u, divided by that of v with respect to u, equals −(a + (zs − a)/(1 + l·cosh(u/2))). This is minus the apparent transfer coefficient, the sum of the true coefficient and the Frumkin term. -/
theorem log_current_slope_with_frumkin_correction (u l a zs : ℝ) (hl : 0 < l) (ha : 0 < a) (hzs : 0 < zs)
    (hne : deriv (fun u ↦ u + 2 * l * sinh (u / 2)) u ≠ 0) :
    deriv (fun u ↦ (-zs) * u - a * 2 * l * sinh (u / 2)) u / deriv (fun u ↦ u + 2 * l * sinh (u / 2)) u = -(a + (zs - a) / (1 + l * cosh (u / 2))) := by
  have hder1 : HasDerivAt (fun u ↦ (-zs) * u - a * 2 * l * sinh (u / 2)) _ u :=
    ((hasDerivAt_id' _).const_mul (-zs)).fun_sub (((hasDerivAt_id' _).div_const 2).sinh.const_mul (a * 2 * l))
  have hder2 : HasDerivAt (fun u ↦ u + 2 * l * sinh (u / 2)) _ u :=
    (hasDerivAt_id' _).fun_add (((hasDerivAt_id' _).div_const 2).sinh.const_mul (2 * l))
  rw [hder1.deriv, hder2.deriv]
  field_simp
  ring

/-- For a Damköhler number Da = k·exp(−a·v) with constant positive a and k, the derivative of ln(Da/(1 + Da)), the logarithm of the current relative to its diffusion limit, with respect to v is −a/(1 + Da). -/
theorem log_current_slope_with_diffusion (v a k : ℝ) (ha : 0 < a) (hk : 0 < k) :
    deriv (fun v ↦ log (k * exp ((-a) * v) / (1 + k * exp ((-a) * v)))) v = (-a) / (1 + k * exp ((-a) * v)) := by
  have hder : HasDerivAt (fun v ↦ log (k * exp ((-a) * v) / (1 + k * exp ((-a) * v)))) _ v :=
    ((((hasDerivAt_id' _).const_mul (-a)).exp.const_mul k).fun_div ((((hasDerivAt_id' _).const_mul (-a)).exp.const_mul k).const_add 1) (by positivity)).log (by positivity)
  rw [hder.deriv]
  field_simp
  ring

end ApparentTransferCoefficientWithTheFrumkin
